import Mathlib

/-!
# Two-term dose laws for a grating in electron-beam lithography

A grating of long lines is written by electron beam in a resist that prints where the deposited energy density exceeds a threshold. This energy density is linear in the dose, and all lines receive the same dose. Line widths and spaces are much larger than the forward range, the pitch is much smaller than the backscatter range β, and the edges considered lie many β inside the border.

The symbol u > 0 is the ratio of background to forward energy at a line edge: u = 2ηρ, with η the ratio of backscattered to forward energy and ρ the line width divided by the pitch. The dose that places the edges on target is then 1/(1 + u), in units of the dose for an isolated line much wider than the forward range and much narrower than β. Multiplying an approximate dose in these units by 1 + u therefore divides it by the on-target dose.
-/

open Real

namespace TwoTermDoseLawsForA

/-- The two-term weak-background dose 1 − u, divided by the on-target dose 1/(1 + u), equals 1 − u². It therefore falls below the on-target dose by the fraction u². -/
theorem weak_background_dose_relative_to_target_dose (u : ℝ) (hu : 0 < u) :
    (1 - u) * (1 + u) = 1 - u ^ 2 := by
  ring

/-- The two-term strong-background dose 1/u − 1/u², divided by the on-target dose 1/(1 + u), equals 1 − 1/u². It therefore falls below the on-target dose by the fraction 1/u². -/
theorem strong_background_dose_relative_to_target_dose (u : ℝ) (hu : 0 < u) :
    (1 / u - 1 / u ^ 2) * (1 + u) = 1 - 1 / u ^ 2 := by
  field_simp
  ring

end TwoTermDoseLawsForA
